import Mathlib

/-!
# Bleaching of bonds in a film under vacuum-ultraviolet light

From time ts = 0, photons of constant flux Js enter a film at depth xs = 0. It initially holds Ns bonds per volume, with absorption cross-section ss; each absorbed photon removes fs bonds on average. Only intact bonds absorb; they neither move nor recover. Scattering, back reflection and photons in transit are neglected.

X = ss·Ns·xs is the scaled depth, T = fs·ss·Js·ts the scaled dose, and D = e^T + e^X − 1. The theorems take these closed forms as given: nb = e^X/D is the intact fraction of bonds, ph = e^T/D the flux divided by Js, Nfull = Ns·nb the intact bond density, and Ifull = Js·ph the flux. Ex = 1/ph is the exponential of the optical depth remaining above X. For comparison, ndark is the intact fraction if lost bonds keep absorbing as strongly as before.
-/

open Real

namespace BleachingOfBondsInAFilm

/-- At fixed depth, the exponential of the remaining optical depth, Ex = 1 + (e^X − 1)e^(−T), satisfies ∂Ex/∂T = 1 − Ex. -/
theorem exp_optical_depth_satisfies_linear_ode (X T Ex : ℝ) (hX : 0 < X) (hT : 0 < T) (eEx : Ex = 1 + (exp X - 1) * exp (-T)) :
    deriv (fun T ↦ 1 + (exp X - 1) * exp (-T)) T = 1 - Ex := by
  subst eEx
  have hder : HasDerivAt (fun T ↦ 1 + (exp X - 1) * exp (-T)) _ T :=
    ((hasDerivAt_id' _).fun_neg.exp.const_mul (exp X - 1)).const_add 1
  rw [hder.deriv]
  ring

/-- The scaled flux ph = e^T/D satisfies the photon balance ∂ph/∂X = −nb·ph at fixed dose. -/
theorem scaled_flux_satisfies_photon_balance (X T D nb ph : ℝ) (hX : 0 < X) (hT : 0 < T) (hne : D ≠ 0) (hne1 : exp T + exp X - 1 ≠ 0)
    (eD : D = exp T + exp X - 1) (enb : nb = exp X / D) (eph : ph = exp T / D) :
    deriv (fun X ↦ exp T / (exp T + exp X - 1)) X = (-nb) * ph := by
  subst eph enb eD
  have hder : HasDerivAt (fun X ↦ exp T / (exp T + exp X - 1)) _ X :=
    (hasDerivAt_const _ (exp T)).fun_div (((hasDerivAt_id' _).exp.const_add (exp T)).sub_const 1) hne1
  rw [hder.deriv]
  field_simp
  ring

/-- The intact fraction nb = e^X/D satisfies the bond balance ∂nb/∂T = −nb·ph at fixed depth. -/
theorem intact_fraction_satisfies_bond_balance (X T D nb ph : ℝ) (hX : 0 < X) (hT : 0 < T) (hne : D ≠ 0) (hne1 : exp T + exp X - 1 ≠ 0)
    (eD : D = exp T + exp X - 1) (enb : nb = exp X / D) (eph : ph = exp T / D) :
    deriv (fun T ↦ exp X / (exp T + exp X - 1)) T = (-nb) * ph := by
  subst eph enb eD
  have hder : HasDerivAt (fun T ↦ exp X / (exp T + exp X - 1)) _ T :=
    (hasDerivAt_const _ (exp X)).fun_div (((hasDerivAt_id' _).exp.add_const (exp X)).sub_const 1) hne1
  rw [hder.deriv]
  field_simp
  ring

/-- At the surface X = 0, the scaled flux e^T/(e^T + e^X − 1) equals 1 for every positive dose. -/
theorem scaled_flux_is_one_at_surface (T : ℝ) (hT : 0 < T) (hne : exp T + exp 0 - 1 ≠ 0) :
    exp T / (exp T + exp 0 - 1) = 1 := by
  norm_num

/-- At dose T = 0, the intact fraction e^X/(e^T + e^X − 1) equals 1 at every positive depth. -/
theorem intact_fraction_is_one_at_zero_dose (X : ℝ) (hX : 0 < X) (hne : exp 0 + exp X - 1 ≠ 0) :
    exp X / (exp 0 + exp X - 1) = 1 := by
  norm_num

/-- In unscaled quantities, the closed forms for the flux and the intact bond density satisfy the attenuation equation ∂Ifull/∂xs = −ss·Nfull·Ifull. -/
theorem flux_satisfies_photon_balance (xs ts ss Ns fs Js Ifull Nfull : ℝ) (hxs : 0 < xs) (hts : 0 < ts) (hss : 0 < ss)
    (hNs : 0 < Ns) (hfs : 0 < fs) (hJs : 0 < Js)
    (hne : exp (fs * ss * Js * ts) + exp (ss * Ns * xs) - 1 ≠ 0)
    (eIfull : Ifull = Js * exp (fs * ss * Js * ts) / (exp (fs * ss * Js * ts) + exp (ss * Ns * xs) - 1))
    (eNfull : Nfull = Ns * exp (ss * Ns * xs) / (exp (fs * ss * Js * ts) + exp (ss * Ns * xs) - 1)) :
    deriv (fun xs ↦ Js * exp (fs * ss * Js * ts) / (exp (fs * ss * Js * ts) + exp (ss * Ns * xs) - 1)) xs = (-ss) * Nfull * Ifull := by
  subst eNfull eIfull
  have hder : HasDerivAt (fun xs ↦ Js * exp (fs * ss * Js * ts) / (exp (fs * ss * Js * ts) + exp (ss * Ns * xs) - 1)) _ xs :=
    (hasDerivAt_const _ (Js * exp (fs * ss * Js * ts))).fun_div ((((hasDerivAt_id' _).const_mul (ss * Ns)).exp.const_add (exp (fs * ss * Js * ts))).sub_const 1) hne
  rw [hder.deriv]
  field_simp
  ring

/-- In unscaled quantities, the closed forms for the intact bond density and the flux satisfy the bond loss equation ∂Nfull/∂ts = −fs·ss·Nfull·Ifull. -/
theorem bond_density_satisfies_bond_balance (xs ts ss Ns fs Js Ifull Nfull : ℝ) (hxs : 0 < xs) (hts : 0 < ts) (hss : 0 < ss)
    (hNs : 0 < Ns) (hfs : 0 < fs) (hJs : 0 < Js)
    (hne : exp (fs * ss * Js * ts) + exp (ss * Ns * xs) - 1 ≠ 0)
    (eIfull : Ifull = Js * exp (fs * ss * Js * ts) / (exp (fs * ss * Js * ts) + exp (ss * Ns * xs) - 1))
    (eNfull : Nfull = Ns * exp (ss * Ns * xs) / (exp (fs * ss * Js * ts) + exp (ss * Ns * xs) - 1)) :
    deriv (fun ts ↦ Ns * exp (ss * Ns * xs) / (exp (fs * ss * Js * ts) + exp (ss * Ns * xs) - 1)) ts = (-fs) * ss * Nfull * Ifull := by
  subst eNfull eIfull
  have hder : HasDerivAt (fun ts ↦ Ns * exp (ss * Ns * xs) / (exp (fs * ss * Js * ts) + exp (ss * Ns * xs) - 1)) _ ts :=
    (hasDerivAt_const _ (Ns * exp (ss * Ns * xs))).fun_div ((((hasDerivAt_id' _).const_mul (fs * ss * Js)).exp.add_const (exp (ss * Ns * xs))).sub_const 1) hne
  rw [hder.deriv]
  field_simp
  ring

/-- The intact fraction and the scaled flux add up to 1 + 1/D. -/
theorem intact_fraction_plus_scaled_flux_eq_one_add_inv_denominator (X T D nb ph : ℝ) (hX : 0 < X) (hT : 0 < T) (hne : D ≠ 0) (eD : D = exp T + exp X - 1)
    (enb : nb = exp X / D) (eph : ph = exp T / D) :
    nb + ph = 1 + 1 / D := by
  subst eph enb eD
  field_simp
  ring

/-- The intact fraction ndark = exp(−T·e^(−X)) satisfies ∂ndark/∂T = −e^(−X)·ndark. This is the bond balance when lost bonds keep absorbing, so that the scaled flux stays at e^(−X). -/
theorem intact_fraction_without_bleaching_satisfies_bond_balance (X T ndark : ℝ) (hX : 0 < X) (hT : 0 < T) (endark : ndark = exp ((-T) * exp (-X))) :
    deriv (fun T ↦ exp ((-T) * exp (-X))) T = (-exp (-X)) * ndark := by
  subst endark
  have hder : HasDerivAt (fun T ↦ exp ((-T) * exp (-X))) _ T :=
    ((hasDerivAt_id' _).fun_neg.mul_const (exp (-X))).exp
  rw [hder.deriv]
  ring

end BleachingOfBondsInAFilm
